import Mathlib

/-!
# Shrinkage of a learned etch depth toward the training mean

A regressor predicts the etch depth of memory channel holes from a reflectance signal. It minimises the expected squared error over a training population with Gaussian depths of standard deviation s. The excursion x is the true depth at a site minus the mean depth of the training population. The signal gives an unbiased estimate q of x, whose error is Gaussian, independent of x and of standard deviation u. The regressor reports the excursion ks · q, where ks = s² / (s² + u²) is the shrinkage factor. The predicted depth is the training mean plus this reported excursion.
-/

open Real

namespace ShrinkageOfALearnedEtchDepth

/-- For positive x and q, the sum of the population term x²/s² and the noise term (x − q)²/u² equals a squared deviation of x from ks · q, divided by ks · u², plus a term that does not contain x. -/
theorem depth_posterior_complete_square (x q s u ks : ℝ) (hx : 0 < x) (hq : 0 < q) (hs : 0 < s) (hu : 0 < u)
    (eks : ks = s ^ 2 / (s ^ 2 + u ^ 2)) :
    x ^ 2 / s ^ 2 + (x - q) ^ 2 / u ^ 2 = (x - ks * q) ^ 2 / (ks * u ^ 2) + q ^ 2 / (s ^ 2 + u ^ 2) := by
  subst eks
  field_simp
  ring

/-- The squared bias of the prediction averaged over the training population, (1 − ks)² · s², and its noise variance, ks² · u², add up to ks · u². -/
theorem population_mean_squared_error_of_prediction (s u ks : ℝ) (hs : 0 < s) (hu : 0 < u) (eks : ks = s ^ 2 / (s ^ 2 + u ^ 2)) :
    (1 - ks) ^ 2 * s ^ 2 + ks ^ 2 * u ^ 2 = ks * u ^ 2 := by
  subst eks
  field_simp
  ring

/-- Over the training population, the variance of the predicted depth, ks² · (s² + u²), equals its covariance with the true depth, ks · s². -/
theorem prediction_variance_eq_covariance_with_true_depth (s u ks : ℝ) (hs : 0 < s) (hu : 0 < u) (eks : ks = s ^ 2 / (s ^ 2 + u ^ 2)) :
    ks ^ 2 * (s ^ 2 + u ^ 2) = ks * s ^ 2 := by
  subst eks
  field_simp

end ShrinkageOfALearnedEtchDepth
